import Mathlib

/-!
# Running couplings of a band electron coupled to a local spin ½

A local spin S = ½ couples to the spin s of band electrons by the exchange J S·s, with J > 0 antiferromagnetic. The band is flat on [−D, D], with density of states ρ = 1/(2D). The cutoff is lowered from D to Λ, and L = ln(D/Λ).

Two second-order flow equations are taken as premises. With both particle and hole processes, the dimensionless coupling g = ρJ obeys dg/dL = g². With the particle process alone (a rigid Fermi sea), the channel coupling λ obeys d(ρλ)/dL = −(ρλ)². Initially λ = −3J/4 for the singlet and λ = J/4 for the triplet.

In the first theorem, u is the initial antiferromagnetic coupling ρJ > 0. In the second, u is the initial value of −ρλ > 0 in an attractive channel.
-/

open Real

namespace RunningCouplingsOfABandElectron

/-- For an initial coupling u = ρJ > 0, the running coupling g(L) = u/(1 − uL) satisfies dg/dL = g² at every L > 0 with 1 − uL ≠ 0. -/
theorem antiferromagnetic_running_coupling_solves_flow_equation (u L : ℝ) (hu : 0 < u) (hL : 0 < L) (hne : 1 - u * L ≠ 0) :
    deriv (fun L ↦ u / (1 - u * L)) L = (u / (1 - u * L)) ^ 2 := by
  have hder : HasDerivAt (fun L ↦ u / (1 - u * L)) _ L :=
    (hasDerivAt_const _ u).fun_div (((hasDerivAt_id' _).const_mul u).const_sub 1) hne
  rw [hder.deriv]
  field_simp
  ring

/-- For an attractive channel with initial coupling ρλ = −u < 0, the running coupling ρλ(L) = −u/(1 − uL) satisfies the particle-only flow equation d(ρλ)/dL = −(ρλ)² at every L > 0 with 1 − uL ≠ 0. -/
theorem attractive_channel_coupling_solves_particle_only_flow_equation (u L : ℝ) (hu : 0 < u) (hL : 0 < L) (hne : 1 - u * L ≠ 0) :
    deriv (fun L ↦ (-u) / (1 - u * L)) L = -((-u) / (1 - u * L)) ^ 2 := by
  have hder : HasDerivAt (fun L ↦ (-u) / (1 - u * L)) _ L :=
    (hasDerivAt_const _ (-u)).fun_div (((hasDerivAt_id' _).const_mul u).const_sub 1) hne
  rw [hder.deriv]
  field_simp
  ring

end RunningCouplingsOfABandElectron
